import Mathlib

/-!
# Sum of cubes and the locator quadratic for two flipped cells in a BCH word

A memory word is protected by a double-error-correcting BCH code. Each cell has a distinct nonzero locator in GF(2^m). When two cells flip, the syndrome S₁ is the sum of their locators and the syndrome S₃ is the sum of their cubes. In that field 2 = 0, and the two locators are the roots of x² + S₁x + S₁² + S₃/S₁.

Below, x1 and x2 are positive real numbers standing in for the two locators, and x is a positive real number standing in for the variable of the quadratic. The identities are stated in real arithmetic, with their integer coefficients kept in full. In the comments, S₁ means x1 + x2 and S₃ means x1³ + x2³.
-/

open Real

namespace SumOfCubesAndTheLocator

/-- For positive reals x1 and x2, the sum of cubes S₃ equals S₁³ − 3·x1·x2·S₁, where S₁ is their sum. -/
theorem sum_of_cubes_from_sum_and_product (x1 x2 : ℝ) (hx1 : 0 < x1) (hx2 : 0 < x2) :
    x1 ^ 3 + x2 ^ 3 = (x1 + x2) ^ 3 - 3 * x1 * x2 * (x1 + x2) := by
  ring

/-- For positive reals x, x1 and x2, the locator quadratic multiplied by S₁, namely S₁(x² + S₁x + S₁²) + S₃, exceeds the factored form S₁(x + x1)(x + x2) by exactly 2·S₁(x1² + x2²). -/
theorem scaled_locator_quadratic_minus_factored_form (x x1 x2 : ℝ) (hx : 0 < x) (hx1 : 0 < x1) (hx2 : 0 < x2) :
    (x1 + x2) * (x ^ 2 + (x1 + x2) * x + (x1 + x2) ^ 2) + x1 ^ 3 + x2 ^ 3 - (x1 + x2) * (x + x1) * (x + x2) = 2 * (x1 + x2) * (x1 ^ 2 + x2 ^ 2) := by
  ring

end SumOfCubesAndTheLocator
